import Mathlib

/-!
# Factor identities for die yield under shared defect clustering

A die has several types of killer defect and is good if it has none. Given a density factor G shared by all types, the counts are independent Poisson variables whose means are proportional to G. Between dies, G follows a gamma distribution with mean 1 and variance 1/b, where b > 0 is the shape. The symbols u, v and w are the mean killer counts per die of the first, second and third type, all taken positive.

The limited yield of a type with mean u, the probability of no defect of that type, is (1 + u/b)^(−b). The total yield has the same form with u replaced by the sum of the means. The theorems are algebraic identities between the bases of these powers, used to compare the product of limited yields with the total yield.
-/

open Real

namespace FactorIdentitiesForDieYieldUnder

/-- For two defect types with means u and v, the product of the factors 1 + u/b and 1 + v/b equals the factor 1 + (u + v)/b of the merged class times the correction 1 + uv/[b(b + u + v)]. -/
theorem two_type_product_eq_merged_factor_mul_correction (u v b : ℝ) (hu : 0 < u) (hv : 0 < v) (hb : 0 < b) :
    (1 + u / b) * (1 + v / b) = (1 + (u + v) / b) * (1 + u * v / (b * (b + u + v))) := by
  field_simp
  ring

/-- For three defect types with means u, v and w, the product of the factors 1 + u/b, 1 + v/b and 1 + w/b equals the factor 1 + (u + v + w)/b of the merged class times the two corrections 1 + uv/[b(b + u + v)] and 1 + (u + v)w/[b(b + u + v + w)]. -/
theorem three_type_product_eq_merged_factor_mul_corrections (u v w b : ℝ) (hu : 0 < u) (hv : 0 < v) (hw : 0 < w) (hb : 0 < b) :
    (1 + u / b) * (1 + v / b) * (1 + w / b) = (1 + (u + v + w) / b) * (1 + u * v / (b * (b + u + v))) * (1 + (u + v) * w / (b * (b + u + v + w))) := by
  field_simp
  ring

end FactorIdentitiesForDieYieldUnder
